import Mathlib

/-!
# Two algebraic steps for total external reflection at grazing incidence

A plane wave of vacuum wavelength ll and angular frequency ω = 2π·cc/ll meets a flat, homogeneous, non-magnetic medium whose electrons respond as independent linear oscillators. In SI units, cc is the speed of light, ep0 the vacuum permittivity, mm the electron mass and −ee the electron charge. The relative permittivity is ε = 1 − n_a·f·ee²/(ep0·mm·ω²), with n_a atoms per unit volume and atomic scattering factor f.

The symbol aa denotes 1 − Re ε, assumed between 0 and 1, and sn is the sine of the grazing angle, measured from the surface. Without absorption and below the critical angle (sn² < aa), the field decays with depth z as exp(−2πκz/ll), where κ² = aa − sn². The denominator of the Fresnel reflection amplitude for p polarisation, sn + iκ/(1 − aa), then has squared modulus sn² + κ²/(1 − aa)².
-/

open Real

namespace TwoAlgebraicStepsForTotalExternal

/-- The factor ee²/(ep0·mm·ω²) in the permittivity, with ω = 2π·cc/ll, equals r_e·ll²/π, where r_e = ee²/(4π·ep0·mm·cc²) is the classical electron radius. -/
theorem permittivity_factor_eq_electron_radius_mul_wavelength_sq_div_pi (ee mm ep0 cc ll : ℝ) (hee : 0 < ee) (hmm : 0 < mm) (hep0 : 0 < ep0) (hcc : 0 < cc)
    (hll : 0 < ll) :
    ee ^ 2 / (ep0 * mm * (2 * π * cc / ll) ^ 2) = ee ^ 2 / (4 * π * ep0 * mm * cc ^ 2) * ll ^ 2 / π := by
  field_simp
  ring

/-- With κ² = aa − sn², the expression (1 − aa)²·sn² + κ² equals aa·[1 − (2 − aa)·sn²]. Below the critical angle and without absorption, this expression is (1 − aa)² times the squared modulus of the Fresnel denominator for p polarisation. -/
theorem p_polarisation_scaled_denominator_factorises (sn aa : ℝ) (hsn : 0 < sn) (haa : 0 < aa) :
    (1 - aa) ^ 2 * sn ^ 2 + aa - sn ^ 2 = aa * (1 - (2 - aa) * sn ^ 2) := by
  ring

end TwoAlgebraicStepsForTotalExternal
